import Mathlib

/-!
# Transit-time response of a photodiode: two derivatives

Light enters a fully depleted photodiode layer of thickness W and crosses it once, with absorption coefficient α. Each absorbed photon creates one electron-hole pair, and the two carriers drift to opposite edges at the same constant speed v. Diffusion and recombination are neglected.

For light modulated at angular frequency ω, z = ωW/(2v), and j1z is the spherical Bessel function j₁(z) = (sin z − z cos z)/z². With uniform generation (αW → 0), the transit-time power response, normalised to 1 at zero frequency, is (sin z/z)² + j₁(z)².

For general absorption, a = αW. At time t after a very short flash, y = vt/W − 1/2. The mean current per pair, in units of qv/W with q the elementary charge, is 1 − sinh(ay)/sinh(a/2) for −1/2 < y < 1/2.
-/

open Real

namespace TransitTimeResponseOfAPhotodiode

/-- For uniform generation and z > 0, the derivative of the transit-time power response with respect to z is −4 j₁(z)²/z. -/
theorem deriv_uniform_transit_power_response (z j1z : ℝ) (hz : 0 < z) (ej1z : j1z = (sin z - z * cos z) / z ^ 2) :
    deriv (fun z ↦ (sin z / z) ^ 2 + ((sin z - z * cos z) / z ^ 2) ^ 2) z = (-4) * j1z ^ 2 / z := by
  subst ej1z
  have hder : HasDerivAt (fun z ↦ (sin z / z) ^ 2 + ((sin z - z * cos z) / z ^ 2) ^ 2) _ z :=
    (((hasDerivAt_id' _).sin.fun_div (hasDerivAt_id' _) (by positivity)).fun_pow 2).fun_add ((((hasDerivAt_id' _).sin.fun_sub ((hasDerivAt_id' _).fun_mul (hasDerivAt_id' _).cos)).fun_div ((hasDerivAt_id' _).fun_pow 2) (by positivity)).fun_pow 2)
  rw [hder.deriv]
  grind

/-- For a > 0 and y > 0, a times the derivative of ln[sinh(ay)/sinh(a/2)] with respect to a, at fixed y, equals ay coth(ay) − (a/2) coth(a/2). -/
theorem log_deriv_pulse_ratio_wrt_absorption (a y : ℝ) (ha : 0 < a) (hy : 0 < y) :
    a * deriv (fun a ↦ log (sinh (a * y) / sinh (a / 2))) a = a * y * cosh (a * y) / sinh (a * y) - a / 2 * cosh (a / 2) / sinh (a / 2) := by
  have hder : HasDerivAt (fun a ↦ log (sinh (a * y) / sinh (a / 2))) _ a :=
    (((hasDerivAt_id' _).mul_const y).sinh.fun_div ((hasDerivAt_id' _).div_const 2).sinh (by positivity)).log (by positivity)
  rw [hder.deriv]
  field_simp

end TransitTimeResponseOfAPhotodiode
